import Mathlib

/-!
# Absorption of light by a thin conducting film on a transparent substrate

Light falls at normal incidence from vacuum on a uniform conducting film on a transparent substrate, from whose far side no light returns. All media are nonmagnetic. The film is much thinner than the wavelength and the skin depth, so the electric field is taken as equal on both its faces.

The refractive index of the substrate is ns. The film enters through y = Z₀σd, with Z₀ the impedance of vacuum, σ the conductivity of the film (displacement current included) and d its thickness. For real σ, ys is y itself, that is, Z₀ divided by the sheet resistance. For complex σ, ys is the real part of y and b its imaginary part, here positive. The amplitudes of the electric field, relative to the incident one, are (1 − ns − y)/(1 + ns + y) for the reflected wave and 2/(1 + ns + y) for the transmitted wave.
-/

open Real

namespace AbsorptionOfLightByAThin

/-- For a film with real conductivity, the fraction of the incident power that is neither reflected nor transmitted equals 4ys/(1 + ns + ys)². -/
theorem absorbed_fraction_of_resistive_film (ns ys : ℝ) (hns : 0 < ns) (hys : 0 < ys) :
    1 - ((1 - ns - ys) / (1 + ns + ys)) ^ 2 - ns * (2 / (1 + ns + ys)) ^ 2 = 4 * ys / (1 + ns + ys) ^ 2 := by
  field_simp
  ring

/-- The absorbed fraction 4ys/(1 + ns + ys)² of a film with real conductivity differs from 1/(1 + ns) by the square (1 + ns − ys)² divided by (1 + ns)(1 + ns + ys)². -/
theorem absorbed_fraction_shortfall_from_inv_one_add_index (ns ys : ℝ) (hns : 0 < ns) (hys : 0 < ys) :
    1 / (1 + ns) - 4 * ys / (1 + ns + ys) ^ 2 = (1 + ns - ys) ^ 2 / ((1 + ns) * (1 + ns + ys) ^ 2) := by
  field_simp
  ring

/-- For a film with complex conductivity, the fraction of the incident power that is neither reflected nor transmitted equals 4ys/((1 + ns + ys)² + b²). -/
theorem absorbed_fraction_of_reactive_film (ns ys b : ℝ) (hns : 0 < ns) (hys : 0 < ys) (hb : 0 < b) :
    1 - ((1 - ns - ys) ^ 2 + b ^ 2) / ((1 + ns + ys) ^ 2 + b ^ 2) - 4 * ns / ((1 + ns + ys) ^ 2 + b ^ 2) = 4 * ys / ((1 + ns + ys) ^ 2 + b ^ 2) := by
  field_simp
  ring

end AbsorptionOfLightByAThin
